import Mathlib

/-!
# Apparent activation energy of elimination through an adduct pre-equilibrium

In an ideal gas, triethylgallium and excess ammonia reversibly form an adduct, which irreversibly eliminates ethane. The rate constants are a for association (pseudo-first-order), d for dissociation and g for elimination.

Let b = 1/(RT). Hb is the molar binding enthalpy, minus the association enthalpy, and Ea the molar activation energy of elimination; both are constant. The association equilibrium constant is K = X0·exp(b·Hb), with X0 = exp(ΔS°/R)/p° for constant standard association entropy ΔS° and standard pressure p°. At ammonia partial pressure p, X = K·p, and th = X/(1 + X) is the equilibrium fraction of gallium in the adduct. For ammonia at molar concentration cc, the pressure is cc/b, and Xc and thc replace X and th.

Elimination is slow compared with the relaxation of the equilibrium, so the observed rate constant is taken as k_obs = A·th·exp(−b·Ea), with constant A. The theorems use ln(k_obs/A).
-/

open Real

namespace ApparentActivationEnergyOfEliminationThrough

/-- The discriminant of the quadratic equation λ² − (a + d + g)λ + ag = 0 for the decay constants λ equals (a + d − g)² + 4dg. -/
theorem decay_constant_discriminant_eq (a d g : ℝ) (ha : 0 < a) (hd : 0 < d) (hg : 0 < g) :
    (a + d + g) ^ 2 - 4 * a * g = (a + d - g) ^ 2 + 4 * d * g := by
  ring

/-- At fixed ammonia pressure, the derivative of the adduct fraction with respect to b = 1/(RT) is Hb·th·(1 − th). -/
theorem deriv_adduct_fraction_wrt_inverse_temperature (b X0 Hb p X th : ℝ) (hb : 0 < b) (hX0 : 0 < X0) (hHb : 0 < Hb) (hp : 0 < p)
    (eX : X = X0 * p * exp (b * Hb)) (eth : th = X / (1 + X)) :
    deriv (fun b ↦ X0 * p * exp (b * Hb) / (1 + X0 * p * exp (b * Hb))) b = Hb * th * (1 - th) := by
  subst eth eX
  have hder : HasDerivAt (fun b ↦ X0 * p * exp (b * Hb) / (1 + X0 * p * exp (b * Hb))) _ b :=
    (((hasDerivAt_id' _).mul_const Hb).exp.const_mul (X0 * p)).fun_div ((((hasDerivAt_id' _).mul_const Hb).exp.const_mul (X0 * p)).const_add 1) (by positivity)
  rw [hder.deriv]
  field_simp

/-- At fixed temperature, the derivative of the adduct fraction with respect to the logarithm of the ammonia pressure is th·(1 − th). -/
theorem deriv_adduct_fraction_wrt_log_pressure (b X0 Hb p X th : ℝ) (hb : 0 < b) (hX0 : 0 < X0) (hHb : 0 < Hb) (hp : 0 < p)
    (eX : X = X0 * p * exp (b * Hb)) (eth : th = X / (1 + X)) :
    p * deriv (fun p ↦ X0 * p * exp (b * Hb) / (1 + X0 * p * exp (b * Hb))) p = th * (1 - th) := by
  subst eth eX
  have hder : HasDerivAt (fun p ↦ X0 * p * exp (b * Hb) / (1 + X0 * p * exp (b * Hb))) _ p :=
    (((hasDerivAt_id' _).const_mul X0).mul_const (exp (b * Hb))).fun_div ((((hasDerivAt_id' _).const_mul X0).mul_const (exp (b * Hb))).const_add 1) (by positivity)
  rw [hder.deriv]
  field_simp

/-- At fixed ammonia pressure, the apparent activation energy −∂ln k_obs/∂b is the elimination energy Ea minus the binding enthalpy Hb weighted by the free fraction 1 − th. -/
theorem apparent_activation_energy_at_fixed_pressure (b X0 Hb Ea p X th : ℝ) (hb : 0 < b) (hX0 : 0 < X0) (hHb : 0 < Hb) (hEa : 0 < Ea)
    (hp : 0 < p) (eX : X = X0 * p * exp (b * Hb)) (eth : th = X / (1 + X)) :
    -deriv (fun b ↦ log (X0 * p * exp (b * Hb) / (1 + X0 * p * exp (b * Hb))) - b * Ea) b = Ea - (1 - th) * Hb := by
  subst eth eX
  have hder : HasDerivAt (fun b ↦ log (X0 * p * exp (b * Hb) / (1 + X0 * p * exp (b * Hb))) - b * Ea) _ b :=
    (((((hasDerivAt_id' _).mul_const Hb).exp.const_mul (X0 * p)).fun_div ((((hasDerivAt_id' _).mul_const Hb).exp.const_mul (X0 * p)).const_add 1) (by positivity)).log (by positivity)).fun_sub ((hasDerivAt_id' _).mul_const Ea)
  rw [hder.deriv]
  field_simp
  ring

/-- The reaction order in ammonia, ∂ln k_obs/∂ln p at fixed temperature, equals 1 − th, the fraction of gallium not bound in the adduct. -/
theorem reaction_order_in_ammonia_eq_free_fraction (b X0 Hb Ea p X th : ℝ) (hb : 0 < b) (hX0 : 0 < X0) (hHb : 0 < Hb) (hEa : 0 < Ea)
    (hp : 0 < p) (eX : X = X0 * p * exp (b * Hb)) (eth : th = X / (1 + X)) :
    p * deriv (fun p ↦ log (X0 * p * exp (b * Hb) / (1 + X0 * p * exp (b * Hb))) - b * Ea) p = 1 - th := by
  subst eth eX
  have hder : HasDerivAt (fun p ↦ log (X0 * p * exp (b * Hb) / (1 + X0 * p * exp (b * Hb))) - b * Ea) _ p :=
    (((((hasDerivAt_id' _).const_mul X0).mul_const (exp (b * Hb))).fun_div ((((hasDerivAt_id' _).const_mul X0).mul_const (exp (b * Hb))).const_add 1) (by positivity)).log (by positivity)).sub_const (b * Ea)
  rw [hder.deriv]
  field_simp

/-- At fixed ammonia concentration, the apparent activation energy −∂ln k_obs/∂b is Ea + (1 − thc)·(−Hb + RT), where RT = 1/b. -/
theorem apparent_activation_energy_at_fixed_concentration (b X0 Hb Ea cc Xc thc : ℝ) (hb : 0 < b) (hX0 : 0 < X0) (hHb : 0 < Hb) (hEa : 0 < Ea)
    (hcc : 0 < cc) (eXc : Xc = X0 * cc / b * exp (b * Hb)) (ethc : thc = Xc / (1 + Xc)) :
    -deriv (fun b ↦ log (X0 * cc / b * exp (b * Hb) / (1 + X0 * cc / b * exp (b * Hb))) - b * Ea) b = Ea + (1 - thc) * ((-Hb) + 1 / b) := by
  subst ethc eXc
  have hder : HasDerivAt (fun b ↦ log (X0 * cc / b * exp (b * Hb) / (1 + X0 * cc / b * exp (b * Hb))) - b * Ea) _ b :=
    (((((hasDerivAt_const _ (X0 * cc)).fun_div (hasDerivAt_id' _) (by positivity)).fun_mul ((hasDerivAt_id' _).mul_const Hb).exp).fun_div ((((hasDerivAt_const _ (X0 * cc)).fun_div (hasDerivAt_id' _) (by positivity)).fun_mul ((hasDerivAt_id' _).mul_const Hb).exp).const_add 1) (by positivity)).log (by positivity)).fun_sub ((hasDerivAt_id' _).mul_const Ea)
  rw [hder.deriv]
  field_simp
  ring

end ApparentActivationEnergyOfEliminationThrough
